import Mathlib

/-!
# Closure of a pore network by TiO₂ atomic layer deposition

Atomic layer deposition of TiO₂ coats a porous glass, modelled as an infinite loop-free network of cavities, each with zz throats of independent random radii. The film grows equally on all surfaces that the precursor, a sphere of radius rb, reaches from infinity. A throat is wide if its original radius exceeds the nominal film thickness plus rb; this has probability p. The probability q that no infinite path of wide throats leaves through a given throat is the smallest root in [0, 1] of the branch equation q = 1 − p + p·q^(zz−1). Long-range gas access ends at p = 1/(zz − 1). For uniformly distributed throat radii, ra is the smallest radius and w is the largest minus the smallest, so the mean radius is ra + w/2. The theorems are algebraic steps within this model.
-/

open Real

namespace ClosureOfAPoreNetworkBy

/-- For four throats per cavity, the difference 1 − p + p·q³ − q between the two sides of the branch equation factors as (1 − q)(1 − p(1 + q + q²)). -/
theorem branch_equation_factorization_four_throats (q p : ℝ) (hq : 0 < q) (hp : 0 < p) :
    1 - p + p * q ^ 3 - q = (1 - q) * (1 - p * (1 + q + q ^ 2)) := by
  ring

/-- For six throats per cavity, the difference 1 − p + p·q⁵ − q between the two sides of the branch equation factors as (1 − q)(1 − p(1 + q + q² + q³ + q⁴)). -/
theorem branch_equation_factorization_six_throats (q p : ℝ) (hq : 0 < q) (hp : 0 < p) :
    1 - p + p * q ^ 5 - q = (1 - q) * (1 - p * (1 + q + q ^ 2 + q ^ 3 + q ^ 4)) := by
  ring

/-- The fraction of throats that are not wide at the threshold, 1 − 1/(zz − 1), equals (zz − 2)/(zz − 1). -/
theorem fraction_of_throats_not_wide_at_threshold (zz : ℝ) (hzz : 0 < zz) (hne : zz - 1 ≠ 0) :
    1 - 1 / (zz - 1) = (zz - 2) / (zz - 1) := by
  field_simp
  ring

/-- The term q³/(1 + q + q²) in the integrand of the mean final film thickness, for four throats per cavity and uniformly distributed radii, equals q − 1 + 1/(1 + q + q²). -/
theorem mean_thickness_integrand_term_division (q : ℝ) (hq : 0 < q) :
    q ^ 3 / (1 + q + q ^ 2) = q - 1 + 1 / (1 + q + q ^ 2) := by
  field_simp
  ring

/-- For uniformly distributed throat radii, the expression ra − rb + w·(zz − 2)/(zz − 1) for the thickness at which access ends equals the mean throat radius ra + w/2, minus the precursor radius rb, plus w·(zz − 3)/(2(zz − 1)). -/
theorem closure_thickness_in_terms_of_mean_radius (zz ra w rb : ℝ) (hzz : 0 < zz) (hra : 0 < ra) (hw : 0 < w) (hrb : 0 < rb)
    (hne : zz - 1 ≠ 0) (hne1 : 2 * (zz - 1) ≠ 0) :
    ra - rb + (zz - 2) / (zz - 1) * w = ra + w / 2 - rb + (zz - 3) / (2 * (zz - 1)) * w := by
  field_simp
  ring

end ClosureOfAPoreNetworkBy
